import Mathlib

/-!
# Effective group size and variance bias in a wafer lot with two sampling plans

Film thickness is measured on p1 wafers with m1 sites each and q1 wafers with k1 sites each, aw wafers and Ns sites in total. Wafer effects with a common variance and site errors have mean zero and are all uncorrelated. The site errors have mean variance s1 on a wafer with m1 sites and s1 + d1 on one with k1 sites.

The expected between-wafer mean square is n0s times the wafer-to-wafer variance plus an error part VAs; n0s is the effective group size. The expected within-wafer mean square is VEs. Estimating the wafer-to-wafer variance as the between-wafer minus the within-wafer mean square, divided by n0s, gives the bias (VAs − VEs)/n0s.
-/

open Real

namespace EffectiveGroupSizeAndVarianceBias

/-- The effective group size equals the mean number of sites per wafer, Ns/aw, minus the sum over wafers of the squared deviations from that mean, divided by Ns (aw − 1). -/
theorem effective_group_size_eq_mean_sub_scatter (p1 q1 m1 k1 Ns aw n0s : ℝ) (hp1 : 0 < p1) (hq1 : 0 < q1) (hm1 : 0 < m1) (hk1 : 0 < k1)
    (hne : aw - 1 ≠ 0) (hne1 : Ns * (aw - 1) ≠ 0) (eNs : Ns = p1 * m1 + q1 * k1)
    (eaw : aw = p1 + q1) (en0s : n0s = (Ns - (p1 * m1 ^ 2 + q1 * k1 ^ 2) / Ns) / (aw - 1)) :
    n0s = Ns / aw - (p1 * (m1 - Ns / aw) ^ 2 + q1 * (k1 - Ns / aw) ^ 2) / (Ns * (aw - 1)) := by
  subst en0s eaw eNs
  field_simp
  ring

/-- For two wafers, one with m1 and one with k1 sites, the effective group size is twice the product of the site counts divided by their sum. -/
theorem effective_group_size_two_wafers (m1 k1 : ℝ) (hm1 : 0 < m1) (hk1 : 0 < k1) :
    m1 + k1 - (m1 ^ 2 + k1 ^ 2) / (m1 + k1) = 2 * m1 * k1 / (m1 + k1) := by
  field_simp
  ring

/-- The bias of the estimated wafer-to-wafer variance equals the difference d1 in mean site variance times a factor that contains only the wafer and site counts. -/
theorem variance_bias_two_sampling_plans (p1 q1 m1 k1 s1 d1 Ns aw VAs VEs n0s : ℝ) (hp1 : 0 < p1) (hq1 : 0 < q1) (hm1 : 0 < m1)
    (hk1 : 0 < k1) (hs1 : 0 < s1) (hd1 : 0 < d1) (hne : aw - 1 ≠ 0) (hne1 : Ns - aw ≠ 0)
    (hne2 : n0s ≠ 0) (hne3 : (Ns - aw) * (Ns ^ 2 - p1 * m1 ^ 2 - q1 * k1 ^ 2) ≠ 0)
    (eNs : Ns = p1 * m1 + q1 * k1) (eaw : aw = p1 + q1)
    (eVAs : VAs = (p1 * (1 - m1 / Ns) * s1 + q1 * (1 - k1 / Ns) * (s1 + d1)) / (aw - 1))
    (eVEs : VEs = (p1 * (m1 - 1) * s1 + q1 * (k1 - 1) * (s1 + d1)) / (Ns - aw))
    (en0s : n0s = (Ns - (p1 * m1 ^ 2 + q1 * k1 ^ 2) / Ns) / (aw - 1)) :
    (VAs - VEs) / n0s = (-(Ns - 1)) * p1 * q1 * (k1 - m1) * d1 / ((Ns - aw) * (Ns ^ 2 - p1 * m1 ^ 2 - q1 * k1 ^ 2)) := by
  subst en0s eVEs eVAs eaw eNs
  field_simp
  ring

end EffectiveGroupSizeAndVarianceBias
